import Mathlib

/-!
# Radial nodes and correlation exponent of a model function for the lithium 1s²3s state

The 1s²3s ²S state of lithium is modelled, in atomic units, by a Slater determinant of hydrogenic orbitals multiplied by a correlation factor. The unnormalised 3s orbital is χ(r) = (1 − 2ηr/3 + 2η²r²/27)·exp(−ηr/3), with the orbital parameter taken as η = 1. The correlation factor is exp[u(r₁₂) + u(r₁₃) + u(r₂₃)], where r₁₂, r₁₃ and r₂₃ are the distances between the electrons and u(r) = r/(2(1 + βr)) with a parameter β > 0. In the first theorem, r is the distance of an electron from the nucleus. In the second, r is the distance between two electrons and bb is β.
-/

open Real

namespace RadialNodesAndCorrelationExponentOf

/-- For r > 0, the polynomial part 1 − 2r/3 + 2r²/27 of the 3s orbital with η = 1 equals (2/27)(r − r₊)(r − r₋), where r₊ = (9 + 3√3)/2 and r₋ = (9 − 3√3)/2 are the radial nodes. -/
theorem orbital_3s_polynomial_factors_at_radial_nodes (r : ℝ) (hr : 0 < r) :
    1 - 2 * r / 3 + 2 * r ^ 2 / 27 = 2 / 27 * (r - (9 + 3 * √3) / 2) * (r - (9 - 3 * √3) / 2) := by
  grind

/-- For r > 0 and β > 0, the derivative of the pair correlation exponent u(r) = r/(2(1 + βr)) with respect to the electron–electron distance r is 1/(2(1 + βr)²). -/
theorem derivative_of_pair_correlation_exponent (r bb : ℝ) (hr : 0 < r) (hbb : 0 < bb) :
    deriv (fun r ↦ r / (2 * (1 + bb * r))) r = 1 / (2 * (1 + bb * r) ^ 2) := by
  have hder : HasDerivAt (fun r ↦ r / (2 * (1 + bb * r))) _ r :=
    (hasDerivAt_id' _).fun_div ((((hasDerivAt_id' _).const_mul bb).const_add 1).const_mul 2) (by positivity)
  rw [hder.deriv]
  field_simp
  ring

end RadialNodesAndCorrelationExponentOf
